import Mathlib

/-!
# Temperature profile and plane of zero gradient in a Joule-heated solder joint

A solder joint of height L connects a cooled substrate at x = 0 to a chip at x = L. The state is steady, the temperature depends on x alone, and no heat passes through the side walls. The thermal conductivity kap is constant. A uniform current density j in solder of constant resistivity ρ is the sole heat source, with power per volume q = ρj². The substrate end is held at temperature T0 and the chip end at T0 + dT, so dT is a finite difference of either sign. L, kap, q and T0 are positive.

Fourier's law and the heat balance give the profile from which the theorems start:

T(x) = T0 + dT·x/L + q·x·(L − x)/(2·kap).

The position xs = L/2 + kap·dT/(q·L) may lie inside or outside the joint. Derivatives are taken with respect to x.
-/

open Real

namespace TemperatureProfileAndPlaneOfZero

/-- At x = 0 the temperature profile takes the substrate-end temperature T0. -/
theorem profile_at_substrate_end (L kap q T0 dT : ℝ) (hL : 0 < L) (hkap : 0 < kap) (hq : 0 < q) (hT0 : 0 < T0) :
    T0 + dT * 0 / L + q * 0 * (L - 0) / (2 * kap) = T0 := by
  ring

/-- At x = L the temperature profile takes the chip-end temperature T0 + dT. -/
theorem profile_at_chip_end (L kap q T0 dT : ℝ) (hL : 0 < L) (hkap : 0 < kap) (hq : 0 < q) (hT0 : 0 < T0) :
    T0 + dT * L / L + q * L * (L - L) / (2 * kap) = T0 + dT := by
  field_simp
  ring

/-- At any position x > 0 the gradient of the temperature profile is q·(xs − x)/kap. -/
theorem temperature_gradient_linear_in_position (x L kap q T0 dT xs : ℝ) (hx : 0 < x) (hL : 0 < L) (hkap : 0 < kap) (hq : 0 < q)
    (hT0 : 0 < T0) (exs : xs = L / 2 + kap * dT / (q * L)) :
    deriv (fun x ↦ T0 + dT * x / L + q * x * (L - x) / (2 * kap)) x = q * (xs - x) / kap := by
  subst exs
  have hder : HasDerivAt (fun x ↦ T0 + dT * x / L + q * x * (L - x) / (2 * kap)) _ x :=
    ((((hasDerivAt_id' _).const_mul dT).div_const L).const_add T0).fun_add ((((hasDerivAt_id' _).const_mul q).fun_mul ((hasDerivAt_id' _).const_sub L)).div_const (2 * kap))
  rw [hder.deriv]
  field_simp
  ring

/-- The gradient of the temperature profile is zero at xs = L/2 + kap·dT/(q·L). -/
theorem temperature_gradient_vanishes_at_xs (L kap q T0 dT xs : ℝ) (hL : 0 < L) (hkap : 0 < kap) (hq : 0 < q) (hT0 : 0 < T0)
    (exs : xs = L / 2 + kap * dT / (q * L)) :
    deriv (fun x ↦ T0 + dT * x / L + q * x * (L - x) / (2 * kap)) xs = 0 := by
  subst exs
  have hder : HasDerivAt (fun x ↦ T0 + dT * x / L + q * x * (L - x) / (2 * kap)) _ (L / 2 + kap * dT / (q * L)) :=
    ((((hasDerivAt_id' _).const_mul dT).div_const L).const_add T0).fun_add ((((hasDerivAt_id' _).const_mul q).fun_mul ((hasDerivAt_id' _).const_sub L)).div_const (2 * kap))
  rw [hder.deriv]
  field_simp
  ring

/-- When the chip end is hotter than the substrate end by q·L²/(2·kap), the plane of zero gradient lies at the chip end, xs = L. -/
theorem zero_gradient_plane_at_chip_end_for_critical_difference (L kap q : ℝ) (hL : 0 < L) (hkap : 0 < kap) (hq : 0 < q) :
    L / 2 + kap * (q * L ^ 2 / (2 * kap)) / (q * L) = L := by
  field_simp
  ring

/-- When the chip end is colder than the substrate end by q·L²/(2·kap), the plane of zero gradient lies at the substrate end, xs = 0. -/
theorem zero_gradient_plane_at_substrate_end_for_negative_critical_difference (L kap q : ℝ) (hL : 0 < L) (hkap : 0 < kap) (hq : 0 < q) :
    L / 2 + kap * ((-q) * L ^ 2 / (2 * kap)) / (q * L) = 0 := by
  field_simp
  ring

/-- The value of the profile at xs minus the substrate-end temperature T0 equals q·xs²/(2·kap). -/
theorem rise_of_zero_gradient_plane_above_substrate_end (L kap q T0 dT xs : ℝ) (hL : 0 < L) (hkap : 0 < kap) (hq : 0 < q) (hT0 : 0 < T0)
    (exs : xs = L / 2 + kap * dT / (q * L)) :
    T0 + dT * xs / L + q * xs * (L - xs) / (2 * kap) - T0 = q * xs ^ 2 / (2 * kap) := by
  subst exs
  field_simp
  ring

/-- The value of the profile at xs minus the chip-end temperature T0 + dT equals q·(L − xs)²/(2·kap). -/
theorem rise_of_zero_gradient_plane_above_chip_end (L kap q T0 dT xs : ℝ) (hL : 0 < L) (hkap : 0 < kap) (hq : 0 < q) (hT0 : 0 < T0)
    (exs : xs = L / 2 + kap * dT / (q * L)) :
    T0 + dT * xs / L + q * xs * (L - xs) / (2 * kap) - T0 - dT = q * (L - xs) ^ 2 / (2 * kap) := by
  subst exs
  field_simp
  ring

end TemperatureProfileAndPlaneOfZero
